import Mathlib

/-!
# Algebraic steps toward an upper bound on the pull-in load of a clamped-clamped beam

A linear Euler–Bernoulli beam, clamped at both ends, is pulled toward a fixed electrode across a gap g by a local parallel-plate load, without axial force or fringing. Its deflection toward the electrode divided by g is u < 1. It obeys u'''' = λ f(u), with load function f(u) = 1/(1 − u)², a dimensionless load λ proportional to the voltage squared, and primes denoting derivatives with respect to position divided by beam length. The symbol av is the average ⟨u⟩, weighted by the lowest clamped mode normalized to unit integral, whose eigenvalue is β⁴ (β ≈ 4.730). Averaging gives β⁴·av = λ⟨f(u)⟩. Comparing f with its tangent at av then leads, for static solutions with λ > 0, to λ < β⁴·av(1 − av)² ≤ 4β⁴/27. The theorems are calculus and algebra steps of this argument, with u and av as real numbers.
-/

open Real

namespace AlgebraicStepsTowardAnUpperBound

/-- At a positive mean deflection av ≠ 1, the load function 1/(1 − av)² has derivative 2/(1 − av)³ with respect to av. -/
theorem load_function_slope_at_mean_deflection (av : ℝ) (hav : 0 < av) (hne : (1 - av) ^ 2 ≠ 0) (hne1 : (1 - av) ^ 3 ≠ 0) :
    deriv (fun av ↦ 1 / (1 - av) ^ 2) av = 2 / (1 - av) ^ 3 := by
  have hder : HasDerivAt (fun av ↦ 1 / (1 - av) ^ 2) _ av :=
    (hasDerivAt_const _ 1).fun_div (((hasDerivAt_id' _).const_sub 1).fun_pow 2) hne
  rw [hder.deriv]
  grind

/-- For a positive deflection u and a positive mean deflection av, both different from 1, the load function at u minus its tangent at av, evaluated at u, equals (u − av)²(3 − av − 2u)/((1 − av)³(1 − u)²). -/
theorem load_function_minus_tangent_factored (u av : ℝ) (hu : 0 < u) (hav : 0 < av) (hne : (1 - u) ^ 2 ≠ 0) (hne1 : (1 - av) ^ 2 ≠ 0)
    (hne2 : (1 - av) ^ 3 ≠ 0) (hne3 : (1 - av) ^ 3 * (1 - u) ^ 2 ≠ 0) :
    1 / (1 - u) ^ 2 - 1 / (1 - av) ^ 2 - 2 * (u - av) / (1 - av) ^ 3 = (u - av) ^ 2 * (3 - av - 2 * u) / ((1 - av) ^ 3 * (1 - u) ^ 2) := by
  grind

/-- For a positive mean deflection av, the difference between 4/27 and the factor av(1 − av)² in the load bound equals (1 − 3av)²(4 − 3av)/27. -/
theorem four_27ths_minus_load_bound_factor_factored (av : ℝ) (hav : 0 < av) :
    4 / 27 - av * (1 - av) ^ 2 = (1 - 3 * av) ^ 2 * (4 - 3 * av) / 27 := by
  ring

end AlgebraicStepsTowardAnUpperBound
